import Mathlib

/-!
# Bruggeman conductivity of a two-phase film

A film is a random mixture of grains of two phases with thermal conductivities k1 and k2 and volume fractions f and 1 − f. In the Bruggeman model, each grain, of conductivity ki, sits in a uniform medium of conductivity k. The grain is a sphere of radius a (d = 3) or a circular cylinder across the heat flow (d = 2). Fourier's law holds, and temperature and normal heat flux are continuous at the grain surface. The temperature is −g0·z + bet·aᵈ·z/rᵈ outside the grain and −(g0 − bet)·z inside. The model requires bet to average to zero over all grains, which gives (d − 1)·k² − bs·k − k1·k2 = 0 with bs = (d·f − 1)·k1 + (d·(1 − f) − 1)·k2. The mean conductivity is kbs = f·k1 + (1 − f)·k2, and u stands for 1 − d·f.
-/

open Real

namespace BruggemanConductivityOfATwoPhase

/-- With bet = g0·(ki − k)/(ki + (d − 1)·k), the condition for a continuous normal heat flux at the grain surface is satisfied. -/
theorem normal_flux_continuous_at_grain_surface (d k ki g0 bet : ℝ) (hd : 0 < d) (hk : 0 < k) (hki : 0 < ki) (hg0 : 0 < g0)
    (hne : ki + (d - 1) * k ≠ 0) (ebet : bet = g0 * (ki - k) / (ki + (d - 1) * k)) :
    k * (g0 + (d - 1) * bet) = ki * (g0 - bet) := by
  subst ebet
  grind

/-- With the same bet, the temperature drop per unit length along z inside the grain, g0 − bet, equals g0·d·k/(ki + (d − 1)·k). -/
theorem temperature_drop_per_length_inside_grain (d k ki g0 bet : ℝ) (hd : 0 < d) (hk : 0 < k) (hki : 0 < ki) (hg0 : 0 < g0)
    (hne : ki + (d - 1) * k ≠ 0) (ebet : bet = g0 * (ki - k) / (ki + (d - 1) * k)) :
    g0 - bet = g0 * d * k / (ki + (d - 1) * k) := by
  subst ebet
  grind

/-- Multiplied by both of its denominators, the Bruggeman sum for two phases becomes the quadratic expression k1·k2 + bs·k − (d − 1)·k². -/
theorem bruggeman_sum_cleared_of_denominators (f d k1 k2 k bs : ℝ) (hf : 0 < f) (hd : 0 < d) (hk1 : 0 < k1) (hk2 : 0 < k2) (hk : 0 < k)
    (ebs : bs = (d * f - 1) * k1 + (d * (1 - f) - 1) * k2) :
    f * (k1 - k) * (k2 + (d - 1) * k) + (1 - f) * (k2 - k) * (k1 + (d - 1) * k) = k1 * k2 + bs * k - (d - 1) * k ^ 2 := by
  subst ebs
  ring

/-- The difference k1·(k2 + 2k)² − k2·(k1 + 2k)², which compares the relative sensitivities of k to k1 and k2 for equal fractions and d = 3, factors into (k1 − k2)·(4k² − k1·k2). -/
theorem sensitivity_comparison_factorization (k1 k2 k : ℝ) (hk1 : 0 < k1) (hk2 : 0 < k2) (hk : 0 < k) :
    k1 * (k2 + 2 * k) ^ 2 - k2 * (k1 + 2 * k) ^ 2 = (k1 - k2) * (4 * k ^ 2 - k1 * k2) := by
  ring

/-- The coefficient bs of the Bruggeman quadratic equals d times the mean conductivity kbs, minus k1 and k2. -/
theorem linear_coefficient_from_mean_conductivity (f d k1 k2 bs kbs : ℝ) (hf : 0 < f) (hd : 0 < d) (hk1 : 0 < k1) (hk2 : 0 < k2)
    (ebs : bs = (d * f - 1) * k1 + (d * (1 - f) - 1) * k2)
    (ekbs : kbs = f * k1 + (1 - f) * k2) :
    bs = d * kbs - k1 - k2 := by
  subst ekbs ebs
  ring

/-- With the mean conductivity kbs in place of k, the left side of the Bruggeman quadratic equals (kbs − k2)·(k1 − kbs). -/
theorem bruggeman_quadratic_at_mean_conductivity (f d k1 k2 bs kbs : ℝ) (hf : 0 < f) (hd : 0 < d) (hk1 : 0 < k1) (hk2 : 0 < k2)
    (ebs : bs = (d * f - 1) * k1 + (d * (1 - f) - 1) * k2)
    (ekbs : kbs = f * k1 + (1 - f) * k2) :
    (d - 1) * kbs ^ 2 - bs * kbs - k1 * k2 = (kbs - k2) * (k1 - kbs) := by
  subst ekbs ebs
  ring

/-- If phase 2 carries no heat and the fraction of phase 1 is (1 − u)/d, which lies below 1/d, the coefficient bs equals −k1·u. -/
theorem linear_coefficient_below_threshold_with_voids (d k1 u : ℝ) (hd : 0 < d) (hk1 : 0 < k1) (hu : 0 < u) :
    (d * ((1 - u) / d) - 1) * k1 + (d * (1 - (1 - u) / d) - 1) * 0 = (-k1) * u := by
  field_simp
  ring

/-- For d = 3 and a phase 1 fraction of 1/3, the root formula (bs + √(bs² + 4·(d − 1)·k1·k2))/(2·(d − 1)) for the effective conductivity reduces to (k2 + √(k2² + 8·k1·k2))/4. -/
theorem bruggeman_root_at_one_third_fraction (k1 k2 : ℝ) (hk1 : 0 < k1) (hk2 : 0 < k2) :
    ((3 * (1 / 3) - 1) * k1 + (3 * (1 - 1 / 3) - 1) * k2 + √(((3 * (1 / 3) - 1) * k1 + (3 * (1 - 1 / 3) - 1) * k2) ^ 2 + 4 * (3 - 1) * k1 * k2)) / (2 * (3 - 1)) = (k2 + √(k2 ^ 2 + 8 * k1 * k2)) / 4 := by
  ring

end BruggemanConductivityOfATwoPhase
